import Mathlib

/-!
# Flux from a tilted cosine emitter at the centre of a wafer

A small emitter sends atoms towards a flat wafer. It is treated as a point and aimed at the wafer centre. The emitted intensity is proportional to the cosine of the angle from the emitter's axis, and the atoms fly in straight lines without collisions or obstruction. Flux means atoms arriving per unit time and unit area of wafer.

The emitter lies at lateral offset a from the wafer's normal through the centre and at distance h from the wafer plane. Sq = a² + h² is the squared distance from emitter to wafer centre. A spot on the wafer has distance r from the centre and azimuth p, measured from the side nearest the emitter. Jcen is the flux at the centre divided by the emitter's intensity along its axis (atoms per unit time and unit solid angle).
-/

open Real

namespace FluxFromATiltedCosineEmitter

/-- The flux at the wafer centre, divided by the emitter's intensity along its axis, equals h divided by the cube of the distance from emitter to centre. -/
theorem centre_flux_of_aimed_cosine_emitter (a h p Jcen Sq : ℝ) (ha : 0 < a) (hh : 0 < h) (hp : 0 < p)
    (hne : ((0 * cos p - a) ^ 2 + (0 * sin p) ^ 2 + h ^ 2) ^ 2 ≠ 0)
    (eJcen : Jcen = ((-a) * (0 * cos p - a) + h ^ 2) / √(a ^ 2 + h ^ 2) * h / ((0 * cos p - a) ^ 2 + (0 * sin p) ^ 2 + h ^ 2) ^ 2)
    (eSq : Sq = a ^ 2 + h ^ 2) :
    Jcen = h / (√Sq) ^ 3 := by
  subst eSq eJcen
  field_simp
  rw [Real.sq_sqrt (by positivity)]
  ring

/-- The flux relative to its centre value has the derivative 3a cos p / Sq with respect to r at the wafer centre, taken at fixed azimuth p. -/
theorem radial_derivative_of_relative_flux_at_centre (a h p Sq : ℝ) (ha : 0 < a) (hh : 0 < h) (hp : 0 < p)
    (hne : (a ^ 2 + h ^ 2 - 2 * a * 0 * cos p + 0 ^ 2) ^ 2 ≠ 0) (eSq : Sq = a ^ 2 + h ^ 2) :
    deriv (fun r ↦ (a ^ 2 + h ^ 2) * (a ^ 2 + h ^ 2 - a * r * cos p) / (a ^ 2 + h ^ 2 - 2 * a * r * cos p + r ^ 2) ^ 2) 0 = 3 * a * cos p / Sq := by
  subst eSq
  have hder : HasDerivAt (fun r ↦ (a ^ 2 + h ^ 2) * (a ^ 2 + h ^ 2 - a * r * cos p) / (a ^ 2 + h ^ 2 - 2 * a * r * cos p + r ^ 2) ^ 2) _ 0 :=
    (((((hasDerivAt_id' _).const_mul a).mul_const (cos p)).const_sub (a ^ 2 + h ^ 2)).const_mul (a ^ 2 + h ^ 2)).fun_div ((((((hasDerivAt_id' _).const_mul (2 * a)).mul_const (cos p)).const_sub (a ^ 2 + h ^ 2)).fun_add ((hasDerivAt_id' _).fun_pow 2)).fun_pow 2) (by positivity)
  rw [hder.deriv]
  grind

end FluxFromATiltedCosineEmitter
